import Mathlib

/-!
# Work of adhesion in water for an adhesive on a lid

An adhesive is bonded to a solid lid, and liquid water fills the gap when the bond opens, at constant temperature and pressure. The surface energy of each material is the sum of a dispersive and a polar part. The square roots of these parts are a1 (dispersive) and a2 (polar) for the adhesive, s1 and s2 for the lid, and w1 and w2 for water; all six are taken as positive. They are the coordinates of each material's point in a plane. The interfacial energies per unit area are yAS (adhesive–lid), yAW (adhesive–water) and ySW (lid–water), each given by the geometric-mean rule. The work of adhesion in water, bal = yAW + ySW − yAS, is the Gibbs energy change per unit area when adhesive–lid contact is replaced by two water-covered faces.
-/

open Real

namespace WorkOfAdhesionInWaterFor

/-- The work of adhesion in water is the sum of a dispersive and a polar term. Each term is twice the product of the adhesive-minus-water and lid-minus-water differences in that coordinate. -/
theorem work_of_adhesion_in_water_eq_sum_of_products (a1 a2 s1 s2 w1 w2 yAS yAW ySW bal : ℝ) (ha1 : 0 < a1) (ha2 : 0 < a2) (hs1 : 0 < s1)
    (hs2 : 0 < s2) (hw1 : 0 < w1) (hw2 : 0 < w2)
    (eyAS : yAS = a1 ^ 2 + a2 ^ 2 + s1 ^ 2 + s2 ^ 2 - 2 * a1 * s1 - 2 * a2 * s2)
    (eyAW : yAW = a1 ^ 2 + a2 ^ 2 + w1 ^ 2 + w2 ^ 2 - 2 * a1 * w1 - 2 * a2 * w2)
    (eySW : ySW = s1 ^ 2 + s2 ^ 2 + w1 ^ 2 + w2 ^ 2 - 2 * s1 * w1 - 2 * s2 * w2)
    (ebal : bal = yAW + ySW - yAS) :
    bal = 2 * (a1 - w1) * (s1 - w1) + 2 * (a2 - w2) * (s2 - w2) := by
  subst ebal eySW eyAW eyAS
  ring

/-- The work of adhesion in water is twice the difference between two quantities: the squared distance of the water point from the midpoint of the adhesive and lid points, and a quarter of the adhesive–lid interfacial energy. -/
theorem work_of_adhesion_in_water_eq_midpoint_form (a1 a2 s1 s2 w1 w2 yAS yAW ySW bal : ℝ) (ha1 : 0 < a1) (ha2 : 0 < a2) (hs1 : 0 < s1)
    (hs2 : 0 < s2) (hw1 : 0 < w1) (hw2 : 0 < w2)
    (eyAS : yAS = a1 ^ 2 + a2 ^ 2 + s1 ^ 2 + s2 ^ 2 - 2 * a1 * s1 - 2 * a2 * s2)
    (eyAW : yAW = a1 ^ 2 + a2 ^ 2 + w1 ^ 2 + w2 ^ 2 - 2 * a1 * w1 - 2 * a2 * w2)
    (eySW : ySW = s1 ^ 2 + s2 ^ 2 + w1 ^ 2 + w2 ^ 2 - 2 * s1 * w1 - 2 * s2 * w2)
    (ebal : bal = yAW + ySW - yAS) :
    bal = 2 * ((w1 - (a1 + s1) / 2) ^ 2 + (w2 - (a2 + s2) / 2) ^ 2 - yAS / 4) := by
  subst ebal eySW eyAW eyAS
  ring

end WorkOfAdhesionInWaterFor
